import Mathlib

/-!
# Sensitivity of a gate-oxide screening voltage to pulse length and required life

A voltage pulse on the gate of a SiC MOSFET is meant to break every oxide defect that would fail in use within the required life. A defect is modelled as a spot of reduced oxide thickness d, which breaks down at constant gate voltage V after the time T0·exp(−g·V/d). The time prefactor T0 and the field acceleration g are the same for all defects, in the screen and in use. Damage left by the pulse in surviving devices is neglected.

TS is the pulse length, TL the required life and U the use voltage, with TS < TL < T0. The smallest sufficient pulse voltage, called the screening voltage, is then U·log(T0/TS)/log(T0/TL), where log is the natural logarithm. The theorems take this expression as given.
-/

open Real

namespace SensitivityOfAGateOxideScreening

/-- The derivative of the screening voltage with respect to the pulse length, multiplied by the pulse length, equals minus the use voltage divided by log(T0/TL). -/
theorem screening_voltage_log_derivative_pulse_length (T0 TS TL U : ℝ) (hT0 : 0 < T0) (hTS : 0 < TS) (hTL : 0 < TL) (hU : 0 < U)
    (hne : log (T0 / TL) ≠ 0) :
    TS * deriv (fun TS ↦ U * log (T0 / TS) / log (T0 / TL)) TS = (-U) / log (T0 / TL) := by
  have hder : HasDerivAt (fun TS ↦ U * log (T0 / TS) / log (T0 / TL)) _ TS :=
    ((((hasDerivAt_const _ T0).fun_div (hasDerivAt_id' _) (by positivity)).log (by positivity)).const_mul U).div_const (log (T0 / TL))
  rw [hder.deriv]
  field_simp
  ring

/-- The derivative of the screening voltage with respect to the required life, multiplied by the required life, equals the use voltage times log(T0/TS) divided by the square of log(T0/TL). -/
theorem screening_voltage_log_derivative_required_life (T0 TS TL U : ℝ) (hT0 : 0 < T0) (hTS : 0 < TS) (hTL : 0 < TL) (hU : 0 < U)
    (hne : log (T0 / TL) ≠ 0) (hne1 : (log (T0 / TL)) ^ 2 ≠ 0) :
    TL * deriv (fun TL ↦ U * log (T0 / TS) / log (T0 / TL)) TL = U * log (T0 / TS) / (log (T0 / TL)) ^ 2 := by
  have hder : HasDerivAt (fun TL ↦ U * log (T0 / TS) / log (T0 / TL)) _ TL :=
    (hasDerivAt_const _ (U * log (T0 / TS))).fun_div (((hasDerivAt_const _ T0).fun_div (hasDerivAt_id' _) (by positivity)).log (by positivity)) hne
  rw [hder.deriv]
  field_simp
  ring

end SensitivityOfAGateOxideScreening
